import Mathlib

/-!
# Mean resistivities of an isotropic ferromagnet

In an isotropic ferromagnet, the resistivity depends on the angle between the current and the magnetisation. It is p for a current parallel to the magnetisation and q for a current perpendicular to it, both positive. The Hall resistivity is set to zero.

If all magnetisation directions in three dimensions are equally likely, the mean longitudinal resistivity is (p + 2q)/3. The mean longitudinal conductivity is then (1/p + 2/q)/3, and its reciprocal is 3pq/(2p + q). These two values are the upper and lower bounds on the resistivity of a demagnetised sample with evenly distributed domain directions and an isotropic overall response. If the magnetisation directions are instead spread evenly over a plane containing the current, the mean longitudinal resistivity is (p + q)/2.
-/

open Real

namespace MeanResistivitiesOfAnIsotropicFerromagnet

/-- The upper bound (p + 2q)/3 and the lower bound 3pq/(2p + q) on the demagnetised resistivity differ by 2(p − q)²/(3(2p + q)). -/
theorem demagnetised_resistivity_bounds_gap (p q : ℝ) (hp : 0 < p) (hq : 0 < q) :
    (p + 2 * q) / 3 - 3 * p * q / (2 * p + q) = 2 * (p - q) ^ 2 / (3 * (2 * p + q)) := by
  field_simp
  ring

/-- The mean resistivity for magnetisation directions spread evenly in the plane minus the mean over all directions in three dimensions is (p − q)/6. -/
theorem in_plane_mean_sub_three_dimensional_mean (p q : ℝ) (hp : 0 < p) (hq : 0 < q) :
    (p + q) / 2 - (p + 2 * q) / 3 = (p - q) / 6 := by
  ring

end MeanResistivitiesOfAnIsotropicFerromagnet
